import Mathlib

/-!
# Fermion sign problem: exchange-cycle sums and the spread of an observable over sign classes

Monte Carlo sampling of electrons draws configurations by absolute weight and carries along a sign ±1.

For noninteracting particles, w1, w2, w3 are Boltzmann factors exp(−βε) of single-particle levels with energy ε at inverse temperature β. An exchange cycle of length l contributes c_l, the sum of their l-th powers. For three particles, averaging over permutations gives the partition function (c₁³ ∓ 3c₁c₂ + 2c₃)/6, with minus for fermions and plus for bosons.

For an observable A, the positive and negative configurations carry fractions p and 1 − p of the absolute weight, so the average sign is 2p − 1, assumed nonzero. In these two classes A has means Ap and Am and variances vp and vm, respectively. The thermal average is Aq = (p·Ap − (1 − p)·Am)/(2p − 1), and sig2 is the mean square deviation of A from Aq under the absolute weights.
-/

open Real

namespace FermionSignProblemExchangeCycleSums

/-- For three particles on three levels, the signed cycle sum equals w1·w2·w3, the Boltzmann factor of the state with one particle in each level. -/
theorem three_fermion_cycle_sum_on_three_levels (w1 w2 w3 : ℝ) (hw1 : 0 < w1) (hw2 : 0 < w2) (hw3 : 0 < w3) :
    ((w1 + w2 + w3) ^ 3 - 3 * (w1 + w2 + w3) * (w1 ^ 2 + w2 ^ 2 + w3 ^ 2) + 2 * (w1 ^ 3 + w2 ^ 3 + w3 ^ 3)) / 6 = w1 * w2 * w3 := by
  ring

/-- For three particles on two levels, the unsigned cycle sum equals the sum of the Boltzmann factors of the four Bose occupations (3,0), (2,1), (1,2) and (0,3). -/
theorem three_boson_cycle_sum_on_two_levels (w1 w2 : ℝ) (hw1 : 0 < w1) (hw2 : 0 < w2) :
    ((w1 + w2) ^ 3 + 3 * (w1 + w2) * (w1 ^ 2 + w2 ^ 2) + 2 * (w1 ^ 3 + w2 ^ 3)) / 6 = w1 ^ 3 + w1 ^ 2 * w2 + w1 * w2 ^ 2 + w2 ^ 3 := by
  ring

/-- The mean of the observable in the positive class minus the thermal average equals −(1 − p)(Ap − Am) divided by the average sign. -/
theorem positive_class_mean_minus_thermal_average (Ap Am p Aq : ℝ) (hp : 0 < p) (hne : 2 * p - 1 ≠ 0)
    (eAq : Aq = (p * Ap - (1 - p) * Am) / (2 * p - 1)) :
    Ap - Aq = (-(1 - p)) * (Ap - Am) / (2 * p - 1) := by
  subst eAq
  grind

/-- The mean of the observable in the negative class minus the thermal average equals −p(Ap − Am) divided by the average sign. -/
theorem negative_class_mean_minus_thermal_average (Ap Am p Aq : ℝ) (hp : 0 < p) (hne : 2 * p - 1 ≠ 0)
    (eAq : Aq = (p * Ap - (1 - p) * Am) / (2 * p - 1)) :
    Am - Aq = (-p) * (Ap - Am) / (2 * p - 1) := by
  subst eAq
  grind

/-- The mean square deviation from the thermal average, taken as the weighted sum over both classes of the variance plus the squared offset of the class mean from Aq, equals p·vp + (1 − p)·vm plus the term p(1 − p)(Ap − Am)² divided by the squared average sign. -/
theorem mean_square_deviation_from_class_variances_and_mean_gap (Ap Am vp vm p Aq sig2 : ℝ) (hvp : 0 < vp) (hvm : 0 < vm) (hp : 0 < p)
    (hne : 2 * p - 1 ≠ 0) (hne1 : (2 * p - 1) ^ 2 ≠ 0)
    (eAq : Aq = (p * Ap - (1 - p) * Am) / (2 * p - 1))
    (esig2 : sig2 = p * (vp + (Ap - Aq) ^ 2) + (1 - p) * (vm + (Am - Aq) ^ 2)) :
    sig2 = p * vp + (1 - p) * vm + p * (1 - p) * (Ap - Am) ^ 2 / (2 * p - 1) ^ 2 := by
  subst esig2 eAq
  grind

end FermionSignProblemExchangeCycleSums
